import Mathlib

/-!
# Emitted NF₃ fraction and uptime in a fab abatement model

Unreacted NF₃ leaves two groups of remote-clean chambers, one connected to a single abatement unit and one unconnected. The unit operates for a fraction ts of the accounting period (clock uptime). The connected group exhausts NF₃ at the mass rate r1s while the unit is up and r2s while it is down; the unconnected group exhausts it at the constant rate r0s. The total exhaust rate averaged over the period is tots. The coverage acov is the share of the exhausted NF₃ that comes from connected chambers, and the gas-weighted uptime us is the share of the connected gas that arrives while the unit operates. The efficiency ds is the fraction of the NF₃ entering the operating unit that is destroyed; all other NF₃ is released unchanged. The rates, ts and ds are taken as positive, and the denominators as nonzero.
-/

open Real

namespace EmittedNfFractionAndUptimeIn

/-- The derivative of the emitted fraction of the exhausted NF₃ with respect to the destruction efficiency, at fixed exhaust rates and clock uptime, is minus the product of coverage and gas-weighted uptime. -/
theorem deriv_emitted_fraction_wrt_destruction_efficiency (r0s r1s r2s ts ds tots acov us : ℝ) (hr0s : 0 < r0s) (hr1s : 0 < r1s) (hr2s : 0 < r2s)
    (hts : 0 < ts) (hds : 0 < ds) (hne : tots ≠ 0) (hne1 : ts * r1s + (1 - ts) * r2s ≠ 0)
    (hne2 : r0s + ts * r1s + (1 - ts) * r2s ≠ 0)
    (etots : tots = r0s + ts * r1s + (1 - ts) * r2s)
    (eacov : acov = (ts * r1s + (1 - ts) * r2s) / tots)
    (eus : us = ts * r1s / (ts * r1s + (1 - ts) * r2s)) :
    deriv (fun ds ↦ (r0s + (1 - ts) * r2s + (1 - ds) * ts * r1s) / (r0s + ts * r1s + (1 - ts) * r2s)) ds = (-acov) * us := by
  subst eus eacov etots
  have hder : HasDerivAt (fun ds ↦ (r0s + (1 - ts) * r2s + (1 - ds) * ts * r1s) / (r0s + ts * r1s + (1 - ts) * r2s)) _ ds :=
    (((((hasDerivAt_id' _).const_sub 1).mul_const ts).mul_const r1s).const_add (r0s + (1 - ts) * r2s)).div_const (r0s + ts * r1s + (1 - ts) * r2s)
  rw [hder.deriv]
  field_simp

/-- The gas-weighted uptime minus the clock uptime equals ts · (1 − ts) · (r1s − r2s) divided by the period-averaged exhaust rate of the connected chambers. -/
theorem gas_weighted_uptime_sub_clock_uptime (r1s r2s ts us : ℝ) (hr1s : 0 < r1s) (hr2s : 0 < r2s) (hts : 0 < ts)
    (hne : ts * r1s + (1 - ts) * r2s ≠ 0) (eus : us = ts * r1s / (ts * r1s + (1 - ts) * r2s)) :
    us - ts = ts * (1 - ts) * (r1s - r2s) / (ts * r1s + (1 - ts) * r2s) := by
  subst eus
  field_simp
  ring

end EmittedNfFractionAndUptimeIn
